import Mathlib

/-!
# Skin effect in a round conductor: internal reactance and the tube model

A solid round conductor of homogeneous, ohmic metal carries an alternating current along its axis. The fields are axially symmetric and don't vary along the axis, and displacement current in the metal is neglected. The conductor has radius b, resistivity rh and permeability m, and om is the angular frequency. The skin depth is δ = √(2·rh/(om·m)), so its square appears as 2 * rh / (om * m). The dc resistance per length is rh/(π·b²). At low frequency, the leading internal reactance per length is this resistance times b²/(4δ²).

The symbol w is the ratio of the conductor's radius to δ. In the tube model, a uniform current fills only a surface layer of thickness δ, with w > 1. The tube's resistance divided by the dc resistance of the solid conductor is then w²/(2w − 1).
-/

open Real

namespace SkinEffectInARoundConductor

/-- The leading low-frequency internal reactance per length, written with the dc resistance and the skin depth, equals the angular frequency times the permeability divided by 8π. The radius and the resistivity cancel. -/
theorem low_frequency_internal_reactance_eq (rh om m b : ℝ) (hrh : 0 < rh) (hom : 0 < om) (hm : 0 < m) (hb : 0 < b) :
    rh / (π * b ^ 2) * b ^ 2 / (4 * (2 * rh / (om * m))) = om * m / (8 * π) := by
  field_simp
  ring

/-- The resistance ratio of the tube model equals half the ratio of radius to skin depth, plus 1/4, plus the remainder 1/(4(2w − 1)). -/
theorem tube_resistance_ratio_eq_linear_add_quarter_add_remainder (w : ℝ) (hw : 0 < w) (hne : 2 * w - 1 ≠ 0) (hne1 : 4 * (2 * w - 1) ≠ 0) :
    w ^ 2 / (2 * w - 1) = w / 2 + 1 / 4 + 1 / (4 * (2 * w - 1)) := by
  grind

end SkinEffectInARoundConductor
